import Mathlib

/-!
# Kinetic and total energy of one electron with an exponential density

One electron moves in the potential −Z/r of a fixed nucleus of charge Z > 0; r is the distance from the nucleus, and Hartree atomic units are used. The trial density is n = (a³/π)exp(−2ar), where a > 0 is the decay constant of √n. The orbitals √n exp(ikr), with radial wavenumber k (taken positive here), share this density and have kinetic energy (a² + k²)/2. The least kinetic energy for this density, the Levy–Lieb functional, is a²/2, and the potential energy is −Za, so the total energy is E = a²/2 − Za. These expressions are taken as premises; the theorems are algebraic identities between them. The variable x = a/Z is the scaled decay constant, and d (taken positive) is the relative deviation of a from its ground-state value Z, so that a = Z(1 + d).
-/

open Real

namespace KineticAndTotalEnergyOfOne

/-- The orbital's kinetic energy (a² + k²)/2 equals the density-gradient term a²/2 times 1 + k²/a². -/
theorem kinetic_energy_with_density_gradient_term_factored_out (a k : ℝ) (ha : 0 < a) (hk : 0 < k) :
    (a ^ 2 + k ^ 2) / 2 = a ^ 2 / 2 * (1 + k ^ 2 / a ^ 2) := by
  field_simp

/-- The orbital's kinetic energy (a² + k²)/2 equals the phase-gradient term k²/2 times 1 + a²/k². -/
theorem kinetic_energy_with_phase_gradient_term_factored_out (a k : ℝ) (ha : 0 < a) (hk : 0 < k) :
    (a ^ 2 + k ^ 2) / 2 = k ^ 2 / 2 * (1 + a ^ 2 / k ^ 2) := by
  field_simp
  ring

/-- With a = Zx, the total energy a²/2 − Za equals Z²(x²/2 − x). -/
theorem energy_in_scaled_decay_constant (Z x : ℝ) (hZ : 0 < Z) (hx : 0 < x) :
    (Z * x) ^ 2 / 2 - Z * (Z * x) = Z ^ 2 * (x ^ 2 / 2 - x) := by
  ring

/-- The total energy Z²(x²/2 − x) equals (Z²/2)[(x − 1)² − 1]. -/
theorem energy_as_completed_square (Z x : ℝ) (hZ : 0 < Z) (hx : 0 < x) :
    Z ^ 2 * (x ^ 2 / 2 - x) = Z ^ 2 / 2 * ((x - 1) ^ 2 - 1) := by
  ring

/-- For a = Z(1 + d), the total energy a²/2 − Za exceeds −Z²/2 by exactly Z²d²/2. -/
theorem excess_energy_quadratic_in_relative_deviation (Z d : ℝ) (hZ : 0 < Z) (hd : 0 < d) :
    (Z * (1 + d)) ^ 2 / 2 - Z * (Z * (1 + d)) + Z ^ 2 / 2 = Z ^ 2 * d ^ 2 / 2 := by
  ring

/-- The scaled energy E/Z² = x²/2 − x equals the attraction term −x times 1 − x/2. -/
theorem scaled_energy_with_attraction_term_factored_out (x : ℝ) (hx : 0 < x) :
    x ^ 2 / 2 - x = (-x) * (1 - x / 2) := by
  ring

/-- The scaled energy E/Z² = x²/2 − x equals the kinetic term x²/2 times 1 − 2/x. -/
theorem scaled_energy_with_kinetic_term_factored_out (x : ℝ) (hx : 0 < x) :
    x ^ 2 / 2 - x = x ^ 2 / 2 * (1 - 2 / x) := by
  field_simp

end KineticAndTotalEnergyOfOne
